import Mathlib

/-!
# Fixed-step steepest descent in a two-mode model of ethane

With the carbon atoms of staggered ethane held fixed, the hydrogen displacements are restricted to a C–H stretch of amplitude xs and a torsion of amplitude xt. These are orthonormal Cartesian coordinates measured from the energy minimum, so xs² + xt² is the squared length of the geometry error. The energy is taken to be quadratic, Equad = l1·xs²/2 + l2·xt²/2, where l1 > 0 is the stretch curvature ∂²Equad/∂xs² and l2 > 0 is the torsion curvature ∂²Equad/∂xt². One steepest-descent step with fixed step parameter a > 0 (length squared over energy) gives the new amplitudes xs1 = xs − a·∂Equad/∂xs and xt1 = xt − a·∂Equad/∂xt. In the model the stretch is the stiffer mode, so l1/l2 is the condition number of the Hessian.
-/

open Real

namespace FixedStepSteepestDescentInA

/-- One steepest-descent step multiplies the stretch amplitude by 1 − a·l1. -/
theorem step_scales_stretch_amplitude (xs xt a l1 l2 xs1 : ℝ) (ha : 0 < a) (hl1 : 0 < l1) (hl2 : 0 < l2)
    (exs1 : xs1 = xs - a * deriv (fun xs ↦ l1 * xs ^ 2 / 2 + l2 * xt ^ 2 / 2) xs) :
    xs1 = (1 - a * l1) * xs := by
  subst exs1
  have hder : HasDerivAt (fun xs ↦ l1 * xs ^ 2 / 2 + l2 * xt ^ 2 / 2) _ xs :=
    ((((hasDerivAt_id' _).fun_pow 2).const_mul l1).div_const 2).add_const (l2 * xt ^ 2 / 2)
  rw [hder.deriv]
  ring

/-- One steepest-descent step multiplies the torsion amplitude by 1 − a·l2. -/
theorem step_scales_torsion_amplitude (xs xt a l1 l2 xt1 : ℝ) (ha : 0 < a) (hl1 : 0 < l1) (hl2 : 0 < l2)
    (ext1 : xt1 = xt - a * deriv (fun xt ↦ l1 * xs ^ 2 / 2 + l2 * xt ^ 2 / 2) xt) :
    xt1 = (1 - a * l2) * xt := by
  subst ext1
  have hder : HasDerivAt (fun xt ↦ l1 * xs ^ 2 / 2 + l2 * xt ^ 2 / 2) _ xt :=
    ((((hasDerivAt_id' _).fun_pow 2).const_mul l2).div_const 2).const_add (l1 * xs ^ 2 / 2)
  rw [hder.deriv]
  ring

/-- One steepest-descent step changes the quadratic energy by −a·[l1²·xs²·(1 − a·l1/2) + l2²·xt²·(1 − a·l2/2)]. -/
theorem energy_change_in_one_step (xs xt a l1 l2 Equad xs1 xt1 : ℝ) (ha : 0 < a) (hl1 : 0 < l1) (hl2 : 0 < l2)
    (eEquad : Equad = l1 * xs ^ 2 / 2 + l2 * xt ^ 2 / 2)
    (exs1 : xs1 = xs - a * deriv (fun xs ↦ l1 * xs ^ 2 / 2 + l2 * xt ^ 2 / 2) xs)
    (ext1 : xt1 = xt - a * deriv (fun xt ↦ l1 * xs ^ 2 / 2 + l2 * xt ^ 2 / 2) xt) :
    l1 * xs1 ^ 2 / 2 + l2 * xt1 ^ 2 / 2 - Equad = (-a) * (l1 ^ 2 * xs ^ 2 * (1 - a * l1 / 2) + l2 ^ 2 * xt ^ 2 * (1 - a * l2 / 2)) := by
  subst ext1 exs1 eEquad
  have hder1 : HasDerivAt (fun xs ↦ l1 * xs ^ 2 / 2 + l2 * xt ^ 2 / 2) _ xs :=
    ((((hasDerivAt_id' _).fun_pow 2).const_mul l1).div_const 2).add_const (l2 * xt ^ 2 / 2)
  have hder2 : HasDerivAt (fun xt ↦ l1 * xs ^ 2 / 2 + l2 * xt ^ 2 / 2) _ xt :=
    ((((hasDerivAt_id' _).fun_pow 2).const_mul l2).div_const 2).const_add (l1 * xs ^ 2 / 2)
  rw [hder1.deriv, hder2.deriv]
  ring

/-- The square of the torsion multiplier 1 − a·l2 minus the square of the stretch multiplier 1 − a·l1 equals a·(l1 − l2)·(2 − a·(l1 + l2)). -/
theorem difference_of_squared_multipliers (a l1 l2 : ℝ) (ha : 0 < a) (hl1 : 0 < l1) (hl2 : 0 < l2) :
    (1 - a * l2) ^ 2 - (1 - a * l1) ^ 2 = a * (l1 - l2) * (2 - a * (l1 + l2)) := by
  ring

/-- From any start, one steepest-descent step with step parameter 2/(l1 + l2) multiplies the squared error length xs² + xt² by ((κ − 1)/(κ + 1))², where κ = l1/l2. -/
theorem squared_error_contraction_at_inverse_mean_curvature_step (xs xt l1 l2 : ℝ) (hl1 : 0 < l1) (hl2 : 0 < l2) :
    (xs - 2 / (l1 + l2) * deriv (fun xs ↦ l1 * xs ^ 2 / 2 + l2 * xt ^ 2 / 2) xs) ^ 2 + (xt - 2 / (l1 + l2) * deriv (fun xt ↦ l1 * xs ^ 2 / 2 + l2 * xt ^ 2 / 2) xt) ^ 2 = ((l1 / l2 - 1) / (l1 / l2 + 1)) ^ 2 * (xs ^ 2 + xt ^ 2) := by
  have hder1 : HasDerivAt (fun xs ↦ l1 * xs ^ 2 / 2 + l2 * xt ^ 2 / 2) _ xs :=
    ((((hasDerivAt_id' _).fun_pow 2).const_mul l1).div_const 2).add_const (l2 * xt ^ 2 / 2)
  have hder2 : HasDerivAt (fun xt ↦ l1 * xs ^ 2 / 2 + l2 * xt ^ 2 / 2) _ xt :=
    ((((hasDerivAt_id' _).fun_pow 2).const_mul l2).div_const 2).const_add (l1 * xs ^ 2 / 2)
  rw [hder1.deriv, hder2.deriv]
  field_simp
  ring

end FixedStepSteepestDescentInA
